import Mathlib

/-!
# Oxide breakdown by Fowler–Nordheim injection and hole generation

In a metal-gate SiO₂ capacitor under a uniform, constant field of magnitude Fs, electrons tunnel from the gate into the oxide. At the anode they release holes, which tunnel back into the oxide. Breakdown is assumed to occur at a fixed injected hole charge per area, Qp.

qs is the elementary charge, hs the reduced Planck constant, ms the electron tunnelling mass in the oxide, and Ps the height of the oxide conduction-band edge above the metal's Fermi level at the gate. The electron current density is modelled as A·Fs²·exp(−Bs/Fs), and the number of injected holes per electron as a·exp(−H/Fs).

The breakdown time is then (Ks/Fs²)·exp(Gs/Fs), with Gs = Bs + H and Ks = Qp/(a·A). The reciprocal field 1/Fs is called z.
-/

open Real

namespace OxideBreakdownByFowlerNordheimInjection

/-- With Bs expressed through the barrier height and the tunnelling mass, the leading-order prefactor of the electron current density equals qs³·Fs²/(16π²·hs·Ps). -/
theorem fowler_nordheim_prefactor_eq (qs hs ms Ps Fs Bs : ℝ) (hqs : 0 < qs) (hhs : 0 < hs) (hms : 0 < ms) (hPs : 0 < Ps)
    (hFs : 0 < Fs) (eBs : Bs = 4 * √(2 * ms) * (√Ps) ^ 3 / (3 * qs * hs)) :
    qs * ms * Ps ^ 2 / (2 * π ^ 2 * hs ^ 3) * 4 * Fs ^ 2 / (9 * Bs ^ 2) = qs ^ 3 * Fs ^ 2 / (16 * π ^ 2 * hs * Ps) := by
  subst eBs
  grind

/-- The negative derivative of the logarithm of the breakdown time with respect to the field Fs is Gs/Fs² + 2/Fs. -/
theorem field_acceleration_of_breakdown_time (Fs Gs Ks : ℝ) (hFs : 0 < Fs) (hGs : 0 < Gs) (hKs : 0 < Ks) :
    -deriv (fun Fs ↦ log (Ks / Fs ^ 2 * exp (Gs / Fs))) Fs = Gs / Fs ^ 2 + 2 / Fs := by
  have hder : HasDerivAt (fun Fs ↦ log (Ks / Fs ^ 2 * exp (Gs / Fs))) _ Fs :=
    (((hasDerivAt_const _ Ks).fun_div ((hasDerivAt_id' _).fun_pow 2) (by positivity)).fun_mul ((hasDerivAt_const _ Gs).fun_div (hasDerivAt_id' _) (by positivity)).exp).log (by positivity)
  rw [hder.deriv]
  field_simp
  ring

/-- The derivative of the logarithm of the breakdown time with respect to the reciprocal field z is Gs + 2/z. -/
theorem log_breakdown_time_slope_in_reciprocal_field (Gs Ks z : ℝ) (hGs : 0 < Gs) (hKs : 0 < Ks) (hz : 0 < z) :
    deriv (fun z ↦ log (Ks * z ^ 2 * exp (Gs * z))) z = Gs + 2 / z := by
  have hder : HasDerivAt (fun z ↦ log (Ks * z ^ 2 * exp (Gs * z))) _ z :=
    ((((hasDerivAt_id' _).fun_pow 2).const_mul Ks).fun_mul ((hasDerivAt_id' _).const_mul Gs).exp).log (by positivity)
  rw [hder.deriv]
  field_simp
  ring

end OxideBreakdownByFowlerNordheimInjection
